import Mathlib

/-!
# Flux absorbed by an isolated thin absorbing sheet

A nonrelativistic particle of mass m, wave number k > 0 and speed v = ħk/m moves on a line and meets an isolated, purely absorbing sheet, the potential −iwδ(x) with w > 0. The symbol bb is the dimensionless strength mw/(ħ²k) = w/(ħv). For unit incident amplitude, r and t are the reflection and transmission amplitudes; ur and ui are the real and imaginary parts of r. The reflected, transmitted and absorbed fractions of the flux are R = |r|², T = |t|² and A = 1 − R − T. The premises are that continuity of the wave function at the sheet requires t = 1 + r, and that, together with the jump in its slope, this gives r = −bb/(1 + bb) and t = 1/(1 + bb). The theorems are algebraic identities for A that start from these amplitudes.
-/

open Real

namespace FluxAbsorbedByAnIsolatedThin

/-- For a sheet of strength bb > 0, with reflected fraction R = (bb/(1 + bb))² and transmitted fraction T = (1/(1 + bb))², the absorbed fraction 1 − R − T equals 2·bb/(1 + bb)². -/
theorem sheet_absorbed_fraction_closed_form (bb : ℝ) (hbb : 0 < bb) :
    1 - (bb / (1 + bb)) ^ 2 - (1 / (1 + bb)) ^ 2 = 2 * bb / (1 + bb) ^ 2 := by
  field_simp
  ring

/-- For any complex reflection amplitude r = ur + i·ui and transmission amplitude 1 + r, the absorbed fraction 1 − |r|² − |1 + r|² equals 1/2 − 2|r + 1/2|². -/
theorem absorbed_fraction_eq_half_minus_twice_squared_modulus (ur ui : ℝ) :
    1 - (ur ^ 2 + ui ^ 2) - ((1 + ur) ^ 2 + ui ^ 2) = 1 / 2 - 2 * ((ur + 1 / 2) ^ 2 + ui ^ 2) := by
  ring

/-- For a sheet of strength bb > 0, one half minus the absorbed fraction 2·bb/(1 + bb)² equals (1 − bb)²/(2(1 + bb)²). -/
theorem sheet_absorption_shortfall_from_half (bb : ℝ) (hbb : 0 < bb) :
    1 / 2 - 2 * bb / (1 + bb) ^ 2 = (1 - bb) ^ 2 / (2 * (1 + bb) ^ 2) := by
  field_simp
  ring

end FluxAbsorbedByAnIsolatedThin
